import Mathlib

/-!
# Phonon heat flux through a membrane and its Monte Carlo variance

Phonons cross a membrane of thickness L between two black reservoirs as two opposing streams, with backscattering length λ; ss = L/λ. The steady net flux q is uniform, and the rightward stream falls by ss·q across the membrane.

In the first theorem, aa and bb are the fluxes emitted by the hot left and cold right reservoirs.

In the second, aa and bb are the absolute values of the left and right source strengths in a Monte Carlo run: each emitted flux minus a reference equilibrium flux (zero in a direct run). Of N independent particles, the fraction ff starts from the left and the rest from the right. With transmission probability p = 1/(1 + ss), the flux estimate has variance p(1 − p)/N times aa²/ff + bb²/(1 − ff). These transport and variance relations are premises; the theorems are algebraic identities.
-/

open Real

namespace PhononHeatFluxThroughAMembrane

/-- With the net flux q = (aa − bb)/(1 + ss), the rightward stream at the cold face, aa − ss·q, equals the cold reservoir's emission plus the net flux, bb + q. -/
theorem net_flux_satisfies_cold_face_balance (aa bb ss : ℝ) (haa : 0 < aa) (hbb : 0 < bb) (hss : 0 < ss) :
    aa - ss * (aa - bb) / (1 + ss) = bb + (aa - bb) / (1 + ss) := by
  field_simp
  ring

/-- The variance factor aa²/ff + bb²/(1 − ff) equals the squared sum of the source magnitudes, (aa + bb)², plus the term (aa·(1 − ff) − bb·ff)²/(ff·(1 − ff)), which depends on how the particles are shared between the reservoirs. -/
theorem variance_factor_eq_squared_total_source_add_allocation_term (aa bb ff : ℝ) (haa : 0 < aa) (hbb : 0 < bb) (hff : 0 < ff) (hne : 1 - ff ≠ 0)
    (hne1 : ff * (1 - ff) ≠ 0) :
    aa ^ 2 / ff + bb ^ 2 / (1 - ff) = (aa + bb) ^ 2 + (aa * (1 - ff) - bb * ff) ^ 2 / (ff * (1 - ff)) := by
  field_simp
  ring

end PhononHeatFluxThroughAMembrane
